import Mathlib

/-!
# Semidefinite relaxation of mask assignment on a clique of conflicting features

Mutually conflicting features (a clique) are distributed over kk masks; each pair sharing a mask costs its weight. The semidefinite relaxation gives each feature a unit vector; a pair with inner product X ≥ −1/(kk−1) costs its weight times the share (1+(kk−1)X)/kk. A unit-weight clique of n = qq·kk+rr features (quotient qq ≥ 1, remainder rr) has relaxed minimum n(n−kk)/(2kk).

In a clique of kk+1 features, kk ≥ 3, one pair has weight w, all others weight 1, and z = √w. For 1/4 ≤ w ≤ 1, a trial matrix of inner products has entries a1 within that pair, b1 between the pair and the rest, and c1 within the rest. For w ≥ 1 these entries are a2, b2, c2. With entries a, b, c, the eigenvalues are 1−a, 1−c and those of a symmetric 2×2 block with diagonal 1+a, 1+(kk−2)c and off-diagonal b√(2(kk−1)).
-/

open Real

namespace SemidefiniteRelaxationOfMaskAssignmentOn

/-- For positive kk, qq and rr, the number of conflicts when rr masks hold qq+1 features each and the other kk−rr masks hold qq each equals n(n−kk)/(2kk) plus the gap rr(kk−rr)/(2kk), where n = qq·kk+rr. -/
theorem balanced_assignment_conflicts_eq_relaxed_bound_add_gap (kk qq rr : ℝ) (hkk : 0 < kk) (hqq : 0 < qq) (hrr : 0 < rr) :
    rr * (qq + 1) * qq / 2 + (kk - rr) * qq * (qq - 1) / 2 = (qq * kk + rr) * (qq * kk + rr - kk) / (2 * kk) + rr * (kk - rr) / (2 * kk) := by
  field_simp
  ring

/-- For the trial entries a1 = 1/z − 1, b1 = −1/(kk−1) and c1 = (2z−kk+1)/((kk−1)(kk−2)), the 2×2 block has zero determinant: the product of its diagonal entries equals the square of its off-diagonal entry. -/
theorem intermediate_weight_block_determinant_zero (kk z a1 b1 c1 : ℝ) (hkk : 0 < kk) (hz : 0 < z) (hne : kk - 1 ≠ 0)
    (hne1 : (kk - 1) * (kk - 2) ≠ 0) (ea1 : a1 = 1 / z - 1) (eb1 : b1 = (-1) / (kk - 1))
    (ec1 : c1 = (2 * z - kk + 1) / ((kk - 1) * (kk - 2))) :
    (1 + a1) * (1 + (kk - 2) * c1) = 2 * (kk - 1) * b1 ^ 2 := by
  subst ec1 eb1 ea1
  grind

/-- For the trial entries a2 = −1/(kk−1), b2 = −(kk−2)/(kk−1)² and c2 = 2/(kk−1)² − 1/(kk−2), the 2×2 block has zero determinant. -/
theorem heavy_pair_block_determinant_zero (kk a2 b2 c2 : ℝ) (hkk : 0 < kk) (hne : kk - 1 ≠ 0) (hne1 : (kk - 1) ^ 2 ≠ 0)
    (hne2 : kk - 2 ≠ 0) (ea2 : a2 = (-1) / (kk - 1)) (eb2 : b2 = (-(kk - 2)) / (kk - 1) ^ 2)
    (ec2 : c2 = 2 / (kk - 1) ^ 2 - 1 / (kk - 2)) :
    (1 + a2) * (1 + (kk - 2) * c2) = 2 * (kk - 1) * b2 ^ 2 := by
  subst ec2 eb2 ea2
  field_simp
  ring

/-- For b2 = −(kk−2)/(kk−1)² and c2 = 2/(kk−1)² − 1/(kk−2), the shares of the 2(kk−1) pairs between the heavy pair and the rest and of the (kk−1)(kk−2)/2 pairs within the rest add up to (kk+1)/(2kk). -/
theorem heavy_pair_trial_unit_weight_shares_sum (kk b2 c2 : ℝ) (hkk : 0 < kk) (hne : (kk - 1) ^ 2 ≠ 0) (hne1 : kk - 2 ≠ 0)
    (eb2 : b2 = (-(kk - 2)) / (kk - 1) ^ 2) (ec2 : c2 = 2 / (kk - 1) ^ 2 - 1 / (kk - 2)) :
    2 * (kk - 1) * (1 + (kk - 1) * b2) / kk + (kk - 1) * (kk - 2) / 2 * (1 + (kk - 1) * c2) / kk = (kk + 1) / (2 * kk) := by
  subst ec2 eb2
  grind

/-- The expression w − (kk−1)(2√w−1)²/(2kk), which is the relaxed cost on the range 1/4 ≤ w ≤ 1, has derivative 1/kk with respect to w at w = 1. -/
theorem intermediate_weight_cost_slope_at_unit_weight (kk : ℝ) (hkk : 0 < kk) :
    deriv (fun w ↦ w - (kk - 1) * (2 * √w - 1) ^ 2 / (2 * kk)) 1 = 1 / kk := by
  have hder : HasDerivAt (fun w ↦ w - (kk - 1) * (2 * √w - 1) ^ 2 / (2 * kk)) _ 1 :=
    (hasDerivAt_id' _).fun_sub (((((((hasDerivAt_id' _).sqrt (by positivity)).const_mul 2).sub_const 1).fun_pow 2).const_mul (kk - 1)).div_const (2 * kk))
  rw [hder.deriv]
  field_simp
  ring

end SemidefiniteRelaxationOfMaskAssignmentOn
